import Mathlib

/-!
# Pair distribution of a classical liquid: a Mayer factor and the slope of a model curve

A classical liquid in equilibrium at temperature T has pair distribution function g. The mean radial force between two atoms at distance s is k_BT·g′(s)/g(s).

For the low-density expansion, the energy is a sum of pair potentials u, with Mayer function exp(−u/k_BT) − 1. The symbols f1 and f2 are its values between a third particle and particles 1 and 2 of a chosen pair.

Separately, liquid aluminium is described, beyond an inner cutoff distance, by the assumed model curve g(s) = 1 + Bs·(ds/s)·exp(−(s − ds)/xs)·cos(qs·(s − ds)). Here ds is the reference distance at which the cosine's phase is zero, Bs is the oscillation's envelope at that distance, xs is the exponential decay length and qs is the wave number. These parameters and s are positive.
-/

open Real

namespace PairDistributionOfAClassicalLiquid

/-- The factor (1 + f1)(1 + f2) that couples a third particle to both members of the pair equals 1 plus the two Mayer functions plus their product. -/
theorem third_particle_coupling_factor_expansion (f1 f2 : ℝ) :
    (1 + f1) * (1 + f2) = 1 + f1 + f2 + f1 * f2 := by
  ring

/-- The derivative of the model pair distribution function with respect to the distance s is −D·[(1/s + 1/xs)·cos θ + qs·sin θ], where D = Bs·(ds/s)·exp(−(s − ds)/xs) is the envelope and θ = qs·(s − ds) is the phase. -/
theorem model_pair_distribution_derivative (s Bs ds xs qs : ℝ) (hs : 0 < s) (hBs : 0 < Bs) (hds : 0 < ds) (hxs : 0 < xs)
    (hqs : 0 < qs) :
    deriv (fun s ↦ 1 + Bs * (ds / s) * exp ((-(s - ds)) / xs) * cos (qs * (s - ds))) s = (-Bs) * (ds / s) * exp ((-(s - ds)) / xs) * ((1 / s + 1 / xs) * cos (qs * (s - ds)) + qs * sin (qs * (s - ds))) := by
  have hder : HasDerivAt (fun s ↦ 1 + Bs * (ds / s) * exp ((-(s - ds)) / xs) * cos (qs * (s - ds))) _ s :=
    (((((hasDerivAt_const _ ds).fun_div (hasDerivAt_id' _) (by positivity)).const_mul Bs).fun_mul (((hasDerivAt_id' _).sub_const ds).fun_neg.div_const xs).exp).fun_mul (((hasDerivAt_id' _).sub_const ds).const_mul qs).cos).const_add 1
  rw [hder.deriv]
  ring

end PairDistributionOfAClassicalLiquid
